import Mathlib

/-!
# Hole feedback and regenerative breakdown in a polysilicon transistor

In an n-channel polysilicon transistor, impact ionisation near the drain sends holes into the body, where they call in extra electrons from the source. J is the constant electron current reaching the high-field region without excess holes, and y is the multiplication factor, equal for all electrons and independent of current. Qt is the excess hole charge in the body at time t, T its lifetime: holes are lost at the rate Qt/T, and the extra electron current is g·Qt/T. The gain g is thus the number of extra electrons reaching the region per generated hole in the steady state.

For the breakdown voltage, the field E in the region is uniform over its length ℓ, and electrons and holes share the ionisation coefficient A·exp(−B/E). K is the product A·ℓ.
-/

open Real

namespace HoleFeedbackAndRegenerativeBreakdownIn

/-- Away from the threshold g(y − 1) = 1, the exponential expression for the stored hole charge Qt satisfies the charge balance. Its time derivative is the generated hole current (y − 1)(J + g·Qt/T) minus the loss Qt/T. -/
theorem stored_hole_charge_satisfies_balance (g y t T J Qt : ℝ) (hg : 0 < g) (hy : 0 < y) (ht : 0 < t) (hT : 0 < T) (hJ : 0 < J)
    (hne : 1 - g * (y - 1) ≠ 0)
    (eQt : Qt = (y - 1) * J * T / (1 - g * (y - 1)) * (1 - exp ((-(1 - g * (y - 1))) * t / T))) :
    deriv (fun t ↦ (y - 1) * J * T / (1 - g * (y - 1)) * (1 - exp ((-(1 - g * (y - 1))) * t / T))) t = (y - 1) * (J + Qt * g / T) - Qt / T := by
  subst eQt
  have hder : HasDerivAt (fun t ↦ (y - 1) * J * T / (1 - g * (y - 1)) * (1 - exp ((-(1 - g * (y - 1))) * t / T))) _ t :=
    ((((hasDerivAt_id' _).const_mul (-(1 - g * (y - 1)))).div_const T).exp.const_sub 1).const_mul ((y - 1) * J * T / (1 - g * (y - 1)))
  rw [hder.deriv]
  grind

/-- Below the threshold, g(y − 1) < 1, the steady-state drain current divided by J is y/(1 − g(y − 1)). The derivative of this expression with respect to y at fixed g is (1 + g)/(1 − g(y − 1))². -/
theorem deriv_steady_drain_current_wrt_multiplication (g y : ℝ) (hg : 0 < g) (hy : 0 < y) (hne : 1 - g * (y - 1) ≠ 0)
    (hne1 : (1 - g * (y - 1)) ^ 2 ≠ 0) :
    deriv (fun y ↦ y / (1 - g * (y - 1))) y = (1 + g) / (1 - g * (y - 1)) ^ 2 := by
  have hder : HasDerivAt (fun y ↦ y / (1 - g * (y - 1))) _ y :=
    (hasDerivAt_id' _).fun_div ((((hasDerivAt_id' _).sub_const 1).const_mul g).const_sub 1) hne
  rw [hder.deriv]
  ring

/-- For K > 1, the breakdown voltage across the high-field region, divided by B·ℓ, is 1/ln(K(1 + g)). The derivative of this expression with respect to the gain g at g = 0 is −1/(ln K)². -/
theorem deriv_breakdown_voltage_wrt_gain_at_zero (K : ℝ) (hK : 0 < K) (hne : log (K * (1 + 0)) ≠ 0) (hne1 : (log K) ^ 2 ≠ 0) :
    deriv (fun g ↦ 1 / log (K * (1 + g))) 0 = (-1) / (log K) ^ 2 := by
  have hder : HasDerivAt (fun g ↦ 1 / log (K * (1 + g))) _ 0 :=
    (hasDerivAt_const _ 1).fun_div ((((hasDerivAt_id' _).const_add 1).const_mul K).log (by positivity)) (by positivity)
  rw [hder.deriv]
  grind

end HoleFeedbackAndRegenerativeBreakdownIn
